import Mathlib

/-!
# Early hydroxylation of the neighbour atom in the two-step removal cycle of a silicon kink

A kink on Si(111) in dilute NaOH is modelled by irreversible, memoryless steps with positive rate constants. The H-terminated kink atom is hydroxylated (k1), then removed (k2), and its neighbour becomes the kink atom. The neighbour can be hydroxylated beforehand (q); atoms farther back stay H-terminated.

Write Ks = k1 + k2 and r = q/k1. Without early hydroxylation, th0 is the kink's steady OH coverage, nu0 its removal frequency and tau0 its mean cycle time. With it, dl is the relative gain in frequency, so the corrected frequency is nu0·(1 + dl), and pp is the fraction of removals exposing an already hydroxylated atom. Zs normalises the steady probabilities of the kink–neighbour pair; the neighbour is H-terminated with probability (Ks + q)/Zs. The steady-state expressions for these quantities are taken as hypotheses.
-/

open Real

namespace EarlyHydroxylationOfTheNeighbourAtom

/-- The reciprocal of the uncorrected removal frequency k1·k2/Ks is the sum of the mean times of the two steps, 1/k1 + 1/k2. -/
theorem uncorrected_cycle_time_is_inverse_frequency (k1 k2 Ks nu0 tau0 : ℝ) (hk1 : 0 < k1) (hk2 : 0 < k2) (eKs : Ks = k1 + k2)
    (enu0 : nu0 = k1 * k2 / Ks) (etau0 : tau0 = 1 / k1 + 1 / k2) :
    1 / nu0 = tau0 := by
  subst etau0 enu0 eKs
  field_simp
  ring

/-- The normalising factor Ks·(1 + q·tau0 + q²/(k2·Ks)) of the pair probabilities equals (Ks + q)·(1 + q/k2) + q·k2/k1. -/
theorem pair_normalising_factor_forms_agree (k1 k2 q Ks tau0 Zs : ℝ) (hk1 : 0 < k1) (hk2 : 0 < k2) (hq : 0 < q) (eKs : Ks = k1 + k2)
    (etau0 : tau0 = 1 / k1 + 1 / k2) (eZs : Zs = Ks * (1 + q * tau0 + q ^ 2 / (k2 * Ks))) :
    Zs = (Ks + q) * (1 + q / k2) + q * k2 / k1 := by
  subst eZs etau0 eKs
  field_simp
  ring

/-- The rate at which removals expose an already hydroxylated atom, pp times the corrected frequency, equals the rate at which neighbours are hydroxylated, q·(Ks + q)/Zs. -/
theorem oh_exposure_rate_eq_neighbour_hydroxylation_rate (k1 k2 q Ks tau0 Zs dl nu0 pp : ℝ) (hk1 : 0 < k1) (hk2 : 0 < k2) (hq : 0 < q)
    (eKs : Ks = k1 + k2) (etau0 : tau0 = 1 / k1 + 1 / k2)
    (eZs : Zs = Ks * (1 + q * tau0 + q ^ 2 / (k2 * Ks)))
    (edl : dl = q / k1 * (1 + q / Ks) / (1 + q * tau0 + q ^ 2 / (k2 * Ks)))
    (enu0 : nu0 = k1 * k2 / Ks) (epp : pp = q * (Ks + q) / (q * (Ks + q) + k2 * (k1 + q))) :
    pp * nu0 * (1 + dl) = q * (Ks + q) / Zs := by
  subst epp enu0 edl eZs etau0 eKs
  field_simp
  ring

/-- With the pair expressions for dl and pp, the reciprocal of the corrected removal frequency is (1 − pp)/k1 + 1/k2: the mean hydroxylation time weighted by 1 − pp, plus the mean removal time. -/
theorem corrected_cycle_time_from_prehydroxylated_fraction (k1 k2 q Ks tau0 dl nu0 pp : ℝ) (hk1 : 0 < k1) (hk2 : 0 < k2) (hq : 0 < q)
    (eKs : Ks = k1 + k2) (etau0 : tau0 = 1 / k1 + 1 / k2)
    (edl : dl = q / k1 * (1 + q / Ks) / (1 + q * tau0 + q ^ 2 / (k2 * Ks)))
    (enu0 : nu0 = k1 * k2 / Ks) (epp : pp = q * (Ks + q) / (q * (Ks + q) + k2 * (k1 + q))) :
    1 / (nu0 * (1 + dl)) = (1 - pp) / k1 + 1 / k2 := by
  subst epp enu0 edl etau0 eKs
  field_simp
  ring

/-- The fraction 1 − pp of removals that expose an H-terminated atom equals the average of k1·k2/((k1 + q)·(k2 + q)) and k2/(k2 + q), with weights 1 − pp and pp respectively. -/
theorem h_terminated_fraction_self_consistency (k1 k2 q Ks pp : ℝ) (hk1 : 0 < k1) (hk2 : 0 < k2) (hq : 0 < q) (eKs : Ks = k1 + k2)
    (epp : pp = q * (Ks + q) / (q * (Ks + q) + k2 * (k1 + q))) :
    1 - pp = (1 - pp) * k1 * k2 / ((k1 + q) * (k2 + q)) + pp * k2 / (k2 + q) := by
  subst epp eKs
  field_simp
  ring

/-- The reciprocal of k1 + k2 is the product of the uncorrected cycle time tau0, the OH coverage th0 and the H coverage 1 − th0. -/
theorem inverse_rate_sum_from_cycle_time_and_coverage (k1 k2 Ks tau0 th0 : ℝ) (hk1 : 0 < k1) (hk2 : 0 < k2) (eKs : Ks = k1 + k2)
    (etau0 : tau0 = 1 / k1 + 1 / k2) (eth0 : th0 = k1 / Ks) :
    1 / Ks = tau0 * th0 * (1 - th0) := by
  subst eth0 etau0 eKs
  field_simp
  ring

/-- The coverage factor 1 − th0 + th0², which appears in the second-order term of the relative gain, equals 3/4 + (th0 − 1/2)². -/
theorem second_order_coverage_factor_completed_square (k1 k2 Ks th0 : ℝ) (hk1 : 0 < k1) (hk2 : 0 < k2) (eKs : Ks = k1 + k2)
    (eth0 : th0 = k1 / Ks) :
    1 - th0 + th0 ^ 2 = 3 / 4 + (th0 - 1 / 2) ^ 2 := by
  subst eth0 eKs
  ring

/-- With the neighbour's rate constant written as r·k1, its product with the uncorrected cycle time is r·(1 + k1/k2). -/
theorem neighbour_rate_times_cycle_time_from_rate_ratio (k1 k2 r tau0 : ℝ) (hk1 : 0 < k1) (hk2 : 0 < k2) (hr : 0 < r)
    (etau0 : tau0 = 1 / k1 + 1 / k2) :
    r * k1 * tau0 = r * (1 + k1 / k2) := by
  subst etau0
  field_simp

end EarlyHydroxylationOfTheNeighbourAtom
